import Mathlib

/-!
# Supplier mix and furnace fail risk: inflation bound and elimination of an unknown risk

Wafers from different suppliers are processed in furnaces A and B, with different supplier mixes. Given the supplier, wafers sent to A and to B would have the same fail risk in the same furnace. The inflation is the fail risk that A's wafers would have had in B, divided by the fail risk of B's own wafers.

For any number of suppliers, a is the largest ratio of a supplier's share in A to its share in B, and b is the highest supplier fail risk in B divided by the lowest. The risks in B are rescaled linearly so that the lowest is 0 and the highest is 1; g is their mean over A's mix. The inflation is at most (1 + (b − 1)g)/(1 + (b − 1)g/a).

For two suppliers X and Y, p and q are X's shares in A and B, f is the fail risk of X wafers in B, and v is the overall fail risk in B.
-/

open Real

namespace SupplierMixAndFurnaceFailRisk

/-- The derivative of the inflation bound with respect to the mean rescaled risk g of A's wafers is (b − 1)(1 − 1/a)/(1 + (b − 1)g/a)². -/
theorem deriv_inflation_bound_wrt_mean_scaled_risk (a b g : ℝ) (ha : 0 < a) (hb : 0 < b) (hg : 0 < g) (hne : 1 + (b - 1) * g / a ≠ 0)
    (hne1 : (1 + (b - 1) * g / a) ^ 2 ≠ 0) :
    deriv (fun g ↦ (1 + (b - 1) * g) / (1 + (b - 1) * g / a)) g = (b - 1) * (1 - 1 / a) / (1 + (b - 1) * g / a) ^ 2 := by
  have hder : HasDerivAt (fun g ↦ (1 + (b - 1) * g) / (1 + (b - 1) * g / a)) _ g :=
    (((hasDerivAt_id' _).const_mul (b - 1)).const_add 1).fun_div ((((hasDerivAt_id' _).const_mul (b - 1)).div_const a).const_add 1) hne
  rw [hder.deriv]
  ring

/-- At g = 1, where all of A's wafers carry the highest supplier risk, the inflation bound equals ab/(a + b − 1). -/
theorem inflation_bound_at_mean_scaled_risk_one (a b : ℝ) (ha : 0 < a) (hb : 0 < b) (hne : 1 + (b - 1) * 1 / a ≠ 0)
    (hne1 : a + b - 1 ≠ 0) :
    (1 + (b - 1) * 1) / (1 + (b - 1) * 1 / a) = a * b / (a + b - 1) := by
  grind

/-- With the fail risk of Y wafers in B written as (v − qf)/(1 − q), the fail risk that A's wafers would have had in B equals wv + (1 − w)f. Here w = (1 − p)/(1 − q) is the ratio of Y's share in A to its share in B. -/
theorem fail_risk_of_a_wafers_in_b_without_y_risk (v f p q : ℝ) (hv : 0 < v) (hf : 0 < f) (hp : 0 < p) (hq : 0 < q) (hne : 1 - q ≠ 0) :
    (1 - p) * (v - q * f) / (1 - q) + p * f = (1 - p) / (1 - q) * v + (1 - (1 - p) / (1 - q)) * f := by
  field_simp
  ring

end SupplierMixAndFurnaceFailRisk
